import Mathlib

/-!
# Stability form and spinodal condition of a ternary regular solution

A ternary regular solution, such as TiN–ZrN–AlN, mixes randomly at fixed pressure, without strain, gradient or surface energy. Its mole fractions y1, y2, y3 sum to one, and t = RT is the gas constant times the temperature. The molar Gibbs energy of mixing is g = h + t·(y1 ln y1 + y2 ln y2 + y3 ln y3), with h = wa·y1·y2 + wb·y1·y3 + wc·y2·y3. The constant pair parameters are wa = W₁₂, wb = W₁₃, wc = W₂₃; w is their common value when equal.

Splitting the solution into equal halves with compositions shifted by ±ε(u1, u2, u3), where u1+u2+u3 = 0, changes the mean g by ε²·Qs/2 + O(ε⁴). Stability requires Qs > 0 in every direction. With y1 eliminated, ha = ∂²g/∂y2², hb = ∂²g/∂y2∂y3 and hc = ∂²g/∂y3². Finally, dl = 2(wa·wb+wa·wc+wb·wc) − wa² − wb² − wc². The spinodal condition is t² − 2t·h + y1·y2·y3·dl = 0.
-/

open Real

namespace StabilityFormAndSpinodalConditionOf

/-- Eliminating u1 = −u2 − u3 turns the stability form into Qs = ha·u2² + 2·hb·u2·u3 + hc·u3². -/
theorem stability_form_in_two_independent_shifts (y2 y3 t wa wb wc u2 u3 u1 y1 Qs ha hb hc : ℝ) (hy2 : 0 < y2) (hy3 : 0 < y3) (ht : 0 < t)
    (hne : y1 ≠ 0) (eu1 : u1 = (-u2) - u3) (ey1 : y1 = 1 - y2 - y3)
    (eQs : Qs = t * (u1 ^ 2 / y1 + u2 ^ 2 / y2 + u3 ^ 2 / y3) + 2 * (wa * u1 * u2 + wb * u1 * u3 + wc * u2 * u3))
    (eha : ha = t * (1 / y1 + 1 / y2) - 2 * wa) (ehb : hb = t / y1 + wc - wa - wb)
    (ehc : hc = t * (1 / y1 + 1 / y3) - 2 * wb) :
    Qs = ha * u2 ^ 2 + 2 * hb * u2 * u3 + hc * u3 ^ 2 := by
  subst ehc ehb eha eQs ey1 eu1
  ring

/-- The combination ha + hc − 2·hb equals t·(1/y2 + 1/y3) − 2·wc, the curvature of g for exchanging components 2 and 3 at fixed y1. -/
theorem curvature_for_exchange_of_components_two_and_three (y2 y3 t wa wb wc y1 ha hb hc : ℝ) (hy2 : 0 < y2) (hy3 : 0 < y3) (ht : 0 < t)
    (hne : y1 ≠ 0) (ey1 : y1 = 1 - y2 - y3) (eha : ha = t * (1 / y1 + 1 / y2) - 2 * wa)
    (ehb : hb = t / y1 + wc - wa - wb) (ehc : hc = t * (1 / y1 + 1 / y3) - 2 * wb) :
    ha + hc - 2 * hb = t * (1 / y2 + 1 / y3) - 2 * wc := by
  subst ehc ehb eha ey1
  ring

/-- For ha ≠ 0, the stability form Qs is ha times the square of u2 + hb·u3/ha, plus (ha·hc − hb²)/ha times u3². -/
theorem stability_form_completed_square (y2 y3 t wa wb wc u2 u3 u1 y1 Qs ha hb hc : ℝ) (hy2 : 0 < y2) (hy3 : 0 < y3) (ht : 0 < t)
    (hne : y1 ≠ 0) (hne1 : ha ≠ 0) (eu1 : u1 = (-u2) - u3) (ey1 : y1 = 1 - y2 - y3)
    (eQs : Qs = t * (u1 ^ 2 / y1 + u2 ^ 2 / y2 + u3 ^ 2 / y3) + 2 * (wa * u1 * u2 + wb * u1 * u3 + wc * u2 * u3))
    (eha : ha = t * (1 / y1 + 1 / y2) - 2 * wa) (ehb : hb = t / y1 + wc - wa - wb)
    (ehc : hc = t * (1 / y1 + 1 / y3) - 2 * wb) :
    Qs = ha * (u2 + hb * u3 / ha) ^ 2 + (ha * hc - hb ^ 2) * u3 ^ 2 / ha := by
  subst ehc ehb eha eQs ey1 eu1
  grind

/-- The determinant ha·hc − hb² of the second derivatives of g is a quadratic in t = RT, namely t²/(y1·y2·y3) − 2t·(wa/y3 + wb/y2 + wc/y1) + dl. -/
theorem hessian_determinant_in_powers_of_thermal_energy (y2 y3 t wa wb wc dl y1 ha hb hc : ℝ) (hy2 : 0 < y2) (hy3 : 0 < y3) (ht : 0 < t)
    (hne : y1 ≠ 0) (hne1 : y1 * y2 * y3 ≠ 0)
    (edl : dl = 2 * (wa * wb + wa * wc + wb * wc) - wa ^ 2 - wb ^ 2 - wc ^ 2)
    (ey1 : y1 = 1 - y2 - y3) (eha : ha = t * (1 / y1 + 1 / y2) - 2 * wa)
    (ehb : hb = t / y1 + wc - wa - wb) (ehc : hc = t * (1 / y1 + 1 / y3) - 2 * wb) :
    ha * hc - hb ^ 2 = t ^ 2 / (y1 * y2 * y3) - 2 * t * (wa / y3 + wb / y2 + wc / y1) + dl := by
  subst ehc ehb eha ey1 edl
  field_simp
  ring

/-- With all three pair parameters equal to w and y1 = y2 = (1 − y3)/2, the left side of the spinodal condition factors as (t − w·y1)(t − 3·w·y1·y3). -/
theorem spinodal_polynomial_factors_for_equal_pair_parameters (y3 t w : ℝ) (hy3 : 0 < y3) (ht : 0 < t) (hw : 0 < w) :
    t ^ 2 - 2 * t * (w * (1 - (1 - y3) / 2 - y3) * ((1 - y3) / 2) + w * (1 - (1 - y3) / 2 - y3) * y3 + w * ((1 - y3) / 2) * y3) + (1 - (1 - y3) / 2 - y3) * ((1 - y3) / 2) * y3 * (2 * (w * w + w * w + w * w) - w ^ 2 - w ^ 2 - w ^ 2) = (t - w * (1 - y3) / 2) * (t - 3 * w * y3 * (1 - y3) / 2) := by
  ring

/-- For W₁₂ = −3t and W₁₃ = W₂₃ = 3t/2, the stability form at composition (1/4, 1/4, 1/2) in direction (1, 1, −2) equals 16t − 6t − 12t, that is, −2t. -/
theorem negative_stability_form_with_one_attracting_pair (t : ℝ) (ht : 0 < t) :
    t * (((-1) - (-2)) ^ 2 / (1 - 1 / 4 - 1 / 2) + 1 ^ 2 / (1 / 4) + (-2) ^ 2 / (1 / 2)) + 2 * ((-3) * t * ((-1) - (-2)) * 1 + 3 * t / 2 * ((-1) - (-2)) * (-2) + 3 * t / 2 * 1 * (-2)) = 16 * t - 6 * t - 12 * t := by
  ring

end StabilityFormAndSpinodalConditionOf
